import Mathlib

/-!
# Cleaning depth in an oxide-coated slot

Fluorine atoms diffuse from the mouth into a long slot and remove an oxide film from both faces. The gas profile is taken as steady at each moment, and the film is the only sink for atoms.

D is the diffusivity, n the constant atom density at the mouth, w the gap between the bare faces, hf the initial film thickness on each face, Nd the number of formula units per film volume, s the number of atoms consumed per formula unit, and t the time since the start.

For a sharp front, Lsol is the cleaned depth at time t. For a film that reacts at a finite rate, L is the depth of the fully clean part, kk the surface rate coefficient (atoms taken up per face area and time, divided by the local atom density), and el the decay length of the atom density in the coated part. The edge of the clean part reaches L at time ((L + el)² + el²)·s·Nd·hf/(D·n·w).
-/

open Real

namespace CleaningDepthInAnOxideCoated

/-- For the square-root law of the cleaned depth, the atoms consumed per unit time and breadth by the films on both faces at the advancing front equal the diffusive supply D·n·w/Lsol. -/
theorem sqrt_depth_satisfies_front_balance (D n w t s Nd hf Lsol : ℝ) (hD : 0 < D) (hn : 0 < n) (hw : 0 < w) (ht : 0 < t)
    (hs : 0 < s) (hNd : 0 < Nd) (hhf : 0 < hf)
    (eLsol : Lsol = √(D * n * w * t / (s * Nd * hf))) :
    2 * s * Nd * hf * deriv (fun t ↦ √(D * n * w * t / (s * Nd * hf))) t = D * n * w / Lsol := by
  subst eLsol
  have hder : HasDerivAt (fun t ↦ √(D * n * w * t / (s * Nd * hf))) _ t :=
    (((hasDerivAt_id' _).const_mul (D * n * w)).div_const (s * Nd * hf)).sqrt (by positivity)
  rw [hder.deriv]
  field_simp

/-- At zero clean depth, the finite-rate formula for the time gives s·Nd·hf/(kk·n), the time in which atoms at the mouth density remove the film there. -/
theorem finite_rate_time_at_zero_depth_eq_mouth_clearing_time (D n w s Nd hf el kk : ℝ) (hD : 0 < D) (hn : 0 < n) (hw : 0 < w) (hs : 0 < s)
    (hNd : 0 < Nd) (hhf : 0 < hf) (hel : 0 < el) (ekk : kk = D * w / (2 * el ^ 2)) :
    ((0 + el) ^ 2 + el ^ 2) * s * Nd * hf / (D * n * w) = s * Nd * hf / (kk * n) := by
  subst ekk
  field_simp
  ring

/-- With the speed of the clean edge taken as the reciprocal of the derivative of time with respect to L, the finite-rate formula gives s·Nd·hf/el times this speed as kk·n·el/(L + el). This is the uptake per face area at an atom density of n·el/(L + el), the density at the edge. -/
theorem finite_rate_edge_speed_matches_surface_uptake (D n w s Nd hf L el kk : ℝ) (hD : 0 < D) (hn : 0 < n) (hw : 0 < w) (hs : 0 < s)
    (hNd : 0 < Nd) (hhf : 0 < hf) (hL : 0 < L) (hel : 0 < el)
    (hne : el * deriv (fun L ↦ ((L + el) ^ 2 + el ^ 2) * s * Nd * hf / (D * n * w)) L ≠ 0)
    (ekk : kk = D * w / (2 * el ^ 2)) :
    s * Nd * hf / (el * deriv (fun L ↦ ((L + el) ^ 2 + el ^ 2) * s * Nd * hf / (D * n * w)) L) = kk * n * el / (L + el) := by
  subst ekk
  have hder : HasDerivAt (fun L ↦ ((L + el) ^ 2 + el ^ 2) * s * Nd * hf / (D * n * w)) _ L :=
    (((((((hasDerivAt_id' _).add_const el).fun_pow 2).add_const (el ^ 2)).mul_const s).mul_const Nd).mul_const hf).div_const (D * n * w)
  rw [hder.deriv]
  field_simp
  ring

end CleaningDepthInAnOxideCoated
